import Mathlib

/-!
# TiCl₄ adsorption on wafers in a closed chamber

A fixed charge of TiCl₄ reacts with initially bare wafers in a closed chamber. The gas is well mixed and at constant temperature. A hit on a free site reacts with constant probability β₀, and a hit on an occupied site does not react. Adsorption is irreversible and is the only loss of TiCl₄ from the gas. Each site holds one molecule.

The symbol r is the initial number of TiCl₄ molecules per site, and x is the time divided by 4V/(β₀v̄A), with chamber volume V, total wafer area A and mean molecular speed v̄. The coverage, the fraction of sites occupied, is q where it is a free variable and th where it is given as a function of x for r ≠ 1. Ex stands for exp((r − 1)x), and w is the reciprocal of the fraction of free sites.
-/

open Real

namespace TiclAdsorptionOnWafersInA

/-- For r different from 1 and a coverage q equal to neither 1 nor r, the reciprocal of the adsorption rate (r − q)(1 − q) splits into a difference of two simple fractions, divided by r − 1. -/
theorem partial_fractions_of_reciprocal_rate (r q : ℝ) (hr : 0 < r) (hq : 0 < q) (hne : (r - q) * (1 - q) ≠ 0) (hne1 : r - 1 ≠ 0)
    (hne2 : 1 - q ≠ 0) (hne3 : r - q ≠ 0) :
    1 / ((r - q) * (1 - q)) = (1 / (1 - q) - 1 / (r - q)) / (r - 1) := by
  field_simp
  ring

/-- The closed-form coverage for r ≠ 1 satisfies the rate equation: its derivative with respect to x is the number of gas molecules left per site times the fraction of free sites. -/
theorem coverage_satisfies_rate_equation (r x Ex th : ℝ) (hr : 0 < r) (hx : 0 < x) (hne : r * Ex - 1 ≠ 0)
    (hne1 : r * exp ((r - 1) * x) - 1 ≠ 0) (eEx : Ex = exp ((r - 1) * x))
    (eth : th = r * (Ex - 1) / (r * Ex - 1)) :
    deriv (fun x ↦ r * (exp ((r - 1) * x) - 1) / (r * exp ((r - 1) * x) - 1)) x = (r - th) * (1 - th) := by
  subst eth eEx
  have hder : HasDerivAt (fun x ↦ r * (exp ((r - 1) * x) - 1) / (r * exp ((r - 1) * x) - 1)) _ x :=
    ((((hasDerivAt_id' _).const_mul (r - 1)).exp.sub_const 1).const_mul r).fun_div ((((hasDerivAt_id' _).const_mul (r - 1)).exp.const_mul r).sub_const 1) hne1
  rw [hder.deriv]
  field_simp
  ring

/-- The closed-form coverage for r ≠ 1 is zero at x = 0. -/
theorem coverage_zero_at_start (r : ℝ) (hr : 0 < r) (hne : r * exp ((r - 1) * 0) - 1 ≠ 0) :
    r * (exp ((r - 1) * 0) - 1) / (r * exp ((r - 1) * 0) - 1) = 0 := by
  norm_num

/-- For a charge with exactly one molecule per site, the coverage x/(1 + x) satisfies the rate equation: its derivative with respect to x is the square of the fraction of free sites. -/
theorem balanced_coverage_satisfies_rate_equation (x : ℝ) (hx : 0 < x) :
    deriv (fun x ↦ x / (1 + x)) x = (1 - x / (1 + x)) ^ 2 := by
  have hder : HasDerivAt (fun x ↦ x / (1 + x)) _ x :=
    (hasDerivAt_id' _).fun_div ((hasDerivAt_id' _).const_add 1) (by positivity)
  rw [hder.deriv]
  field_simp
  ring

/-- For r ≠ 1, the closed form of the reciprocal free fraction w satisfies a linear differential equation: its derivative with respect to x is (r − 1)w + 1. -/
theorem reciprocal_free_fraction_satisfies_linear_equation (r x Ex w : ℝ) (hr : 0 < r) (hx : 0 < x) (hne : r - 1 ≠ 0) (eEx : Ex = exp ((r - 1) * x))
    (ew : w = (r * Ex - 1) / (r - 1)) :
    deriv (fun x ↦ (r * exp ((r - 1) * x) - 1) / (r - 1)) x = (r - 1) * w + 1 := by
  subst ew eEx
  have hder : HasDerivAt (fun x ↦ (r * exp ((r - 1) * x) - 1) / (r - 1)) _ x :=
    ((((hasDerivAt_id' _).const_mul (r - 1)).exp.const_mul r).sub_const 1).div_const (r - 1)
  rw [hder.deriv]
  field_simp
  ring

/-- For r ≠ 1, subtracting the free fraction 1/w from 1 gives the closed-form coverage. -/
theorem coverage_from_reciprocal_free_fraction (r x Ex th w : ℝ) (hr : 0 < r) (hx : 0 < x) (hne : r * Ex - 1 ≠ 0) (hne1 : r - 1 ≠ 0)
    (hne2 : w ≠ 0) (eEx : Ex = exp ((r - 1) * x)) (eth : th = r * (Ex - 1) / (r * Ex - 1))
    (ew : w = (r * Ex - 1) / (r - 1)) :
    1 - 1 / w = th := by
  subst ew eth eEx
  field_simp
  ring

/-- For r ≠ 1, the number of TiCl₄ molecules left in the gas per site, r − th, equals (r − 1)·r·Ex/(r·Ex − 1). -/
theorem gas_molecules_left_per_site (r x Ex th : ℝ) (hr : 0 < r) (hx : 0 < x) (hne : r * Ex - 1 ≠ 0)
    (eEx : Ex = exp ((r - 1) * x)) (eth : th = r * (Ex - 1) / (r * Ex - 1)) :
    r - th = (r - 1) * r * Ex / (r * Ex - 1) := by
  subst eth eEx
  field_simp
  ring

end TiclAdsorptionOnWafersInA
